import Mathlib

/-!
# Photon occupation and mode density for a radiative semiconductor diode

In a semiconductor diode at temperature T and voltage V, photons are emitted and absorbed by transitions between a lower state E₁ and an upper state E₂. The quasi-Fermi levels Fn (electrons) and Fp (holes) are flat, with Fn − Fp = qV. The probabilities that the lower and upper states hold an electron are f1 and f2, with y = (E₁ − Fp)/kT and x = (E₂ − Fn)/kT. Along a ray of path length s, ray is the photon occupation, Na its value at s = 0, Nv the uniform occupation at which emission and absorption balance, and al the constant absorption coefficient. Outside the diode, a photon of energy En has wave number kk; hs is Planck's constant and cs the speed of light. Finally, z = (En − qV)/kT.
-/

open Real

namespace PhotonOccupationAndModeDensityFor

/-- For E₁ above Fp and E₂ above Fn, with x ≠ y, the photon occupation f2(1 − f1)/(f1 − f2) at which emission and absorption balance is the Bose–Einstein function of x − y. -/
theorem balance_occupation_eq_bose_einstein (x y f1 f2 : ℝ) (hx : 0 < x) (hy : 0 < y) (hne : f1 - f2 ≠ 0)
    (hne1 : exp (x - y) - 1 ≠ 0) (ef1 : f1 = 1 / (exp y + 1)) (ef2 : f2 = 1 / (exp x + 1)) :
    f2 * (1 - f1) / (f1 - f2) = 1 / (exp (x - y) - 1) := by
  subst ef2 ef1
  simp only [Real.exp_add, Real.exp_sub, Real.exp_neg]
  field_simp
  ring

/-- If the photon occupation along a ray approaches Nv exponentially from Na, its derivative with respect to path length is the absorption coefficient times the remaining difference, Nv − ray. -/
theorem exponential_profile_satisfies_ray_equation (Nv Na al s ray : ℝ) (hNv : 0 < Nv) (hNa : 0 < Na) (hal : 0 < al) (hs : 0 < s)
    (eray : ray = Nv + (Na - Nv) * exp ((-al) * s)) :
    deriv (fun s ↦ Nv + (Na - Nv) * exp ((-al) * s)) s = al * (Nv - ray) := by
  subst eray
  have hder : HasDerivAt (fun s ↦ Nv + (Na - Nv) * exp ((-al) * s)) _ s :=
    (((hasDerivAt_id' _).const_mul (-al)).exp.const_mul (Na - Nv)).const_add Nv
  rw [hder.deriv]
  ring

/-- With wave number 2πEn/(hs·cs) and two polarizations, the number of photon modes per volume, energy and solid angle is 2En²/(hs³cs³). -/
theorem photon_mode_density_in_energy (En hs cs kk : ℝ) (hEn : 0 < En) (hhs : 0 < hs) (hcs : 0 < cs)
    (ekk : kk = 2 * π * En / (hs * cs)) :
    2 * kk ^ 2 * deriv (fun En ↦ 2 * π * En / (hs * cs)) En / (2 * π) ^ 3 = 2 * En ^ 2 / (hs ^ 3 * cs ^ 3) := by
  subst ekk
  have hder : HasDerivAt (fun En ↦ 2 * π * En / (hs * cs)) _ En :=
    ((hasDerivAt_id' _).const_mul (2 * π)).div_const (hs * cs)
  rw [hder.deriv]
  field_simp

/-- For positive z, the Bose–Einstein occupation equals the Boltzmann factor exp(−z) times one plus that same occupation. -/
theorem bose_einstein_eq_boltzmann_mul_correction (z : ℝ) (hz : 0 < z) (hne : exp z - 1 ≠ 0) :
    1 / (exp z - 1) = exp (-z) * (1 + 1 / (exp z - 1)) := by
  simp only [Real.exp_add, Real.exp_sub, Real.exp_neg]
  field_simp
  ring

end PhotonOccupationAndModeDensityFor
